import Mathlib

/-!
# Recoil doublet and beam transit in saturated absorption: algebraic steps

Two counter-propagating waves with a common Gaussian profile saturate a molecular transition between levels a and b, of rest masses M and M(1+ε). Dips arise when both waves address a shared state in a or b.

Here e1 is ε = ħω₀/Mc², with ħω₀ the rest-energy difference; Ma is M, used for both levels in the nonrelativistic kinetic energy; kk is the photon momentum ħk; P is the shared state's momentum along the beam axis.

The molecule crosses the beam in a straight line at speed v; x is its present coordinate along that direction, measured from the axis. It spends the time tau (τ) in each of two optical coherences and, between them, the time s in the shared level. For a common relaxation rate γ, the dimensionless variables y and xi (ξ) are defined by γs = yξ and γτ = y(1−ξ)/2.
-/

open Real

namespace RecoilDoubletAndBeamTransitIn

/-- The expression ((1+ε)² − 1)/(2(1+ε)), which is the resonant photon energy in units of Mc² for a shared upper-level state at rest, equals ε(1+ε/2)/(1+ε). -/
theorem upper_level_resonance_energy_factored (e1 : ℝ) (he1 : 0 < e1) :
    ((1 + e1) ^ 2 - 1) / (2 * (1 + e1)) = e1 * (1 + e1 / 2) / (1 + e1) := by
  field_simp
  ring

/-- When absorption takes the momentum from P in the lower level to P + ħk, the kinetic energy changes by the Doppler term ħkP/M plus the recoil energy (ħk)²/2M. -/
theorem kinetic_energy_change_from_lower_state_eq_doppler_plus_recoil (Ma kk P : ℝ) (hMa : 0 < Ma) (hkk : 0 < kk) :
    ((P + kk) ^ 2 - P ^ 2) / (2 * Ma) = kk * P / Ma + kk ^ 2 / (2 * Ma) := by
  ring

/-- When absorption takes the momentum from P − ħk to P in the upper level, the kinetic energy changes by the Doppler term ħkP/M minus the recoil energy (ħk)²/2M. -/
theorem kinetic_energy_change_into_upper_state_eq_doppler_minus_recoil (Ma kk P : ℝ) (hMa : 0 < Ma) (hkk : 0 < kk) :
    (P ^ 2 - (P - kk) ^ 2) / (2 * Ma) = kk * P / Ma - kk ^ 2 / (2 * Ma) := by
  ring

/-- The squares of the molecule's coordinates at the four interactions, which lie 0, τ, τ + s and 2τ + s in the past, sum to 4(x − v(τ + s/2))² + v²q, where q = (s + τ)² + τ². -/
theorem sum_of_squared_interaction_positions_completed_square (s tau v x : ℝ) (hs : 0 < s) (htau : 0 < tau) (hv : 0 < v) :
    x ^ 2 + (x - v * tau) ^ 2 + (x - v * (tau + s)) ^ 2 + (x - v * (2 * tau + s)) ^ 2 = 4 * (x - v * (tau + s / 2)) ^ 2 + v ^ 2 * ((s + tau) ^ 2 + tau ^ 2) := by
  ring

/-- With γs = yξ and γτ = y(1−ξ)/2, the quantity γ²q = (γs + γτ)² + (γτ)² equals y²(1 + ξ²)/2. -/
theorem transit_quadratic_form_in_scaled_variables (y xi : ℝ) (hy : 0 < y) (hxi : 0 < xi) :
    (y * xi + y * (1 - xi) / 2) ^ 2 + (y * (1 - xi) / 2) ^ 2 = y ^ 2 * (1 + xi ^ 2) / 2 := by
  ring

end RecoilDoubletAndBeamTransitIn
